import Mathlib

/-!
# Apparent mobility of a transistor with gated contacts

A transistor carries a small steady current through a gradual channel (constant mobility μ, width W, length lgen, gate capacitance C per area) in series with contacts of total resistance Rcon. v is the gate overdrive, bs = WμC/lgen, and Gcon the terminal conductance. The mobility ratio, apparent over true, is (dGcon/dv)/bs = (1 + ns·rs)/(1 + rs)². Here rs = bs·v·Rcon is contact over channel resistance, ns (also nb) is the contact exponent −d(ln Rcon)/d(ln v), and leq = rs·lgen is the channel length matching the contacts' resistance. Ra, Rb, vs are positive constants of model resistance laws; u = v/vs.

In a staggered contact, current crosses the film vertically between electrode and gated sheet. lo is their overlap length, lt the transfer length, xi the distance from the channel edge, and p = 2x/sinh(2x) with x = lo/lt.
-/

open Real

namespace ApparentMobilityOfATransistorWith

/-- A channel of resistance 1/(bs·v) in series with the contact resistance Rcon = Ra + Rb·exp(−v/vs) has the conductance bs·v/(1 + bs·v·Rcon). -/
theorem series_conductance_of_channel_and_contacts (v bs Ra Rb vs Rcon Gcon : ℝ) (hv : 0 < v) (hbs : 0 < bs) (hRa : 0 < Ra) (hRb : 0 < Rb)
    (hvs : 0 < vs) (eRcon : Rcon = Ra + Rb * exp ((-v) / vs))
    (eGcon : Gcon = 1 / (1 / (bs * v) + Rcon)) :
    Gcon = bs * v / (1 + bs * v * Rcon) := by
  subst eGcon eRcon
  field_simp

/-- For a constant contact resistance Ra, the mobility ratio is 1/(1 + bs·v·Ra)². -/
theorem mobility_ratio_for_constant_contact_resistance (v bs Ra : ℝ) (hv : 0 < v) (hbs : 0 < bs) (hRa : 0 < Ra) :
    deriv (fun v ↦ 1 / (1 / (bs * v) + Ra)) v / bs = 1 / (1 + bs * v * Ra) ^ 2 := by
  have hder : HasDerivAt (fun v ↦ 1 / (1 / (bs * v) + Ra)) _ v :=
    (hasDerivAt_const _ 1).fun_div (((hasDerivAt_const _ 1).fun_div ((hasDerivAt_id' _).const_mul bs) (by positivity)).add_const Ra) (by positivity)
  rw [hder.deriv]
  field_simp
  ring

/-- For a contact resistance Ra/v, the mobility ratio is 1/(1 + bs·Ra) at every positive overdrive. -/
theorem mobility_ratio_for_contact_resistance_inverse_in_overdrive (v bs Ra : ℝ) (hv : 0 < v) (hbs : 0 < bs) (hRa : 0 < Ra) :
    deriv (fun v ↦ 1 / (1 / (bs * v) + Ra / v)) v / bs = 1 / (1 + bs * Ra) := by
  have hder : HasDerivAt (fun v ↦ 1 / (1 / (bs * v) + Ra / v)) _ v :=
    (hasDerivAt_const _ 1).fun_div (((hasDerivAt_const _ 1).fun_div ((hasDerivAt_id' _).const_mul bs) (by positivity)).fun_add ((hasDerivAt_const _ Ra).fun_div (hasDerivAt_id' _) (by positivity))) (by positivity)
  rw [hder.deriv]
  field_simp
  ring

/-- For Rcon = Ra + Rb·exp(−v/vs), the conductance bs·v − Gcon that the contacts take away has the reciprocal 1/(bs²·v²·Rcon) + 1/(bs·v). -/
theorem reciprocal_of_conductance_deficit (v bs Ra Rb vs Rcon Gcon : ℝ) (hv : 0 < v) (hbs : 0 < bs) (hRa : 0 < Ra) (hRb : 0 < Rb)
    (hvs : 0 < vs) (hne : bs * v - Gcon ≠ 0) (eRcon : Rcon = Ra + Rb * exp ((-v) / vs))
    (eGcon : Gcon = 1 / (1 / (bs * v) + Rcon)) :
    1 / (bs * v - Gcon) = 1 / (bs ^ 2 * v ^ 2 * Rcon) + 1 / (bs * v) := by
  subst eGcon eRcon
  field_simp
  ring

/-- At a fixed contact exponent ns, the derivative of the mobility ratio with respect to the resistance ratio rs is (ns − 2 − ns·rs)/(1 + rs)³. -/
theorem derivative_of_mobility_ratio_in_resistance_ratio (ns rs : ℝ) (hns : 0 < ns) (hrs : 0 < rs) :
    deriv (fun rs ↦ (1 + ns * rs) / (1 + rs) ^ 2) rs = (ns - 2 - ns * rs) / (1 + rs) ^ 3 := by
  have hder : HasDerivAt (fun rs ↦ (1 + ns * rs) / (1 + rs) ^ 2) _ rs :=
    (((hasDerivAt_id' _).const_mul ns).const_add 1).fun_div (((hasDerivAt_id' _).const_add 1).fun_pow 2) (by positivity)
  rw [hder.deriv]
  field_simp
  ring

/-- For a positive contact exponent nb ≠ 1, the expression for the mobility ratio takes the value nb²/(4(nb − 1)) at rs = 1 − 2/nb. -/
theorem mobility_ratio_at_stationary_resistance_ratio (nb : ℝ) (hnb : 0 < nb) (hne : (1 + (1 - 2 / nb)) ^ 2 ≠ 0) (hne1 : 4 * (nb - 1) ≠ 0) :
    (1 + nb * (1 - 2 / nb)) / (1 + (1 - 2 / nb)) ^ 2 = nb ^ 2 / (4 * (nb - 1)) := by
  grind

/-- With the resistance ratio written as leq/lgen, the mobility ratio minus 1 equals leq·((ns − 2)·lgen − leq)/(lgen + leq)². -/
theorem relative_mobility_error_versus_channel_length (ns leq lgen : ℝ) (hns : 0 < ns) (hleq : 0 < leq) (hlgen : 0 < lgen) :
    (1 + ns * (leq / lgen)) / (1 + leq / lgen) ^ 2 - 1 = leq * ((ns - 2) * lgen - leq) / (lgen + leq) ^ 2 := by
  field_simp
  ring

/-- The normalized potential of the sheet relative to the electrode, cosh((lo − xi)/lt)/cosh(lo/lt), has zero slope at the far end of the overlap, xi = lo. -/
theorem sheet_potential_has_zero_slope_at_far_end (lt lo : ℝ) (hlt : 0 < lt) (hlo : 0 < lo) :
    1 + deriv (fun xi ↦ cosh ((lo - xi) / lt) / cosh (lo / lt)) lo = 1 := by
  have hder : HasDerivAt (fun xi ↦ cosh ((lo - xi) / lt) / cosh (lo / lt)) _ lo :=
    (((hasDerivAt_id' _).const_sub lo).div_const lt).cosh.div_const (cosh (lo / lt))
  rw [hder.deriv]
  norm_num

/-- At the channel edge, xi = 0, the normalized sheet potential cosh((lo − xi)/lt)/cosh(lo/lt) has the slope −tanh(lo/lt)/lt. -/
theorem sheet_potential_slope_at_channel_edge (lt lo : ℝ) (hlt : 0 < lt) (hlo : 0 < lo) :
    -deriv (fun xi ↦ cosh ((lo - xi) / lt) / cosh (lo / lt)) 0 = tanh (lo / lt) / lt := by
  have hder : HasDerivAt (fun xi ↦ cosh ((lo - xi) / lt) / cosh (lo / lt)) _ 0 :=
    (((hasDerivAt_id' _).const_sub lo).div_const lt).cosh.div_const (cosh (lo / lt))
  rw [hder.deriv]
  simp only [Real.sinh_eq, Real.cosh_eq, Real.tanh_eq_sinh_div_cosh]
  field_simp
  ring

/-- The exponent ((1 + p)·m + 1 − p)/2 of a staggered contact equals 2 + rs when m, the negative logarithmic slope of the vertical resistance against overdrive, is (3 + p + 2·rs)/(1 + p). -/
theorem contact_exponent_at_critical_vertical_exponent (rs p : ℝ) (hrs : 0 < rs) (hp : 0 < p) :
    ((1 + p) * ((3 + p + 2 * rs) / (1 + p)) + 1 - p) / 2 = 2 + rs := by
  field_simp
  ring

/-- For a vertical resistance of unit area ρ = Ra + Rb·exp(−u), a constant access term plus a gated interface term, the exponent −u·d(ln ρ)/du equals u·Rb·exp(−u)/(Ra + Rb·exp(−u)). -/
theorem exponent_of_exponentially_gated_vertical_resistance (Ra Rb u : ℝ) (hRa : 0 < Ra) (hRb : 0 < Rb) (hu : 0 < u) :
    (-u) * deriv (fun u ↦ log (Ra + Rb * exp (-u))) u = u * Rb * exp (-u) / (Ra + Rb * exp (-u)) := by
  have hder : HasDerivAt (fun u ↦ log (Ra + Rb * exp (-u))) _ u :=
    (((hasDerivAt_id' _).fun_neg.exp.const_mul Rb).const_add Ra).log (by positivity)
  rw [hder.deriv]
  ring

end ApparentMobilityOfATransistorWith
